import Mathlib

/-!
# Translational cell and screw-symmetry phases of an (n,m) carbon nanotube

A honeycomb carbon sheet with primitive vectors a₁=(1,0), a₂=(1/2,√3/2) (lengths in lattice constants) is rolled into a nanotube along C = n·a₁+m·a₂ = (Cx,Cy). Here Nn=n²+nm+m², and x·a₁+y·a₂ is any sheet vector. The shortest axial translation is T = t1·a₁+t2·a₂ = (Tx,Ty), with t1=−(2m+n)/D and t2=(2n+m)/D, where D stands for gcd(2n+m,2m+n).

Let dd stand for gcd(n,m), with nr=n/dd, mr=m/dd and nr·p2−mr·p1=1. The shift p1·a₁+p2·a₂ becomes a screw operation of the tube. Electron states acquire the phase kap under this screw, 2π·ell/dd under rotation by 2π/dd, and ang1, ang2 under the shifts a₁, a₂. Nearest-neighbour tight binding with equal hopping −γ gives the energies ±γ|1+exp(i·ang1)+exp(i·ang2)|, which vanish at (ang1,ang2)=(2π/3,−2π/3).

In the theorems all variables are real, with n, m, D, nr, mr, dd, p1 positive; integrality and gcd properties are not encoded.
-/

open Real

namespace TranslationalCellAndScrewSymmetryPhases

/-- The squared length of the chiral vector C, which is the squared circumference of the tube, equals Nn = n² + nm + m². -/
theorem circumference_squared (n m Cx Cy Nn : ℝ) (hn : 0 < n) (hm : 0 < m) (eCx : Cx = n + m / 2)
    (eCy : Cy = √3 * m / 2) (eNn : Nn = n ^ 2 + n * m + m ^ 2) :
    Cx ^ 2 + Cy ^ 2 = Nn := by
  subst eNn eCy eCx
  field_simp
  rw [Real.sq_sqrt (by positivity)]
  ring

/-- The scalar product of C with the vector x·a₁ + y·a₂ equals ((2n+m)x + (2m+n)y)/2. -/
theorem chiral_vector_dot_sheet_vector (n m x y Cx Cy : ℝ) (hn : 0 < n) (hm : 0 < m) (eCx : Cx = n + m / 2)
    (eCy : Cy = √3 * m / 2) :
    Cx * (x + y / 2) + Cy * √3 * y / 2 = ((2 * n + m) * x + (2 * m + n) * y) / 2 := by
  subst eCy eCx
  field_simp
  rw [Real.sq_sqrt (by positivity)]
  ring

/-- The translation T is perpendicular to the chiral vector C, written as Cx·Tx = −Cy·Ty. -/
theorem translation_perpendicular_to_chiral_vector (n m D Cx Cy t1 t2 Tx Ty : ℝ) (hn : 0 < n) (hm : 0 < m) (hD : 0 < D)
    (eCx : Cx = n + m / 2) (eCy : Cy = √3 * m / 2) (et1 : t1 = (-(2 * m + n)) / D)
    (et2 : t2 = (2 * n + m) / D) (eTx : Tx = t1 + t2 / 2) (eTy : Ty = √3 * t2 / 2) :
    Cx * Tx = (-Cy) * Ty := by
  subst eTy eTx et2 et1 eCy eCx
  field_simp
  rw [Real.sq_sqrt (by positivity)]
  ring

/-- The squared length of the translation T equals 3·Nn/D². -/
theorem period_squared (n m D Nn t1 t2 Tx Ty : ℝ) (hn : 0 < n) (hm : 0 < m) (hD : 0 < D)
    (eNn : Nn = n ^ 2 + n * m + m ^ 2) (et1 : t1 = (-(2 * m + n)) / D)
    (et2 : t2 = (2 * n + m) / D) (eTx : Tx = t1 + t2 / 2) (eTy : Ty = √3 * t2 / 2) :
    Tx ^ 2 + Ty ^ 2 = 3 * Nn / D ^ 2 := by
  subst eTy eTx et2 et1 eNn
  field_simp
  rw [Real.sq_sqrt (by positivity)]
  ring

/-- The determinant n·t2 − m·t1, which is the area spanned by C and T in units of one hexagon, equals 2·Nn/D. -/
theorem hexagons_per_period (n m D Nn t1 t2 : ℝ) (hn : 0 < n) (hm : 0 < m) (hD : 0 < D)
    (eNn : Nn = n ^ 2 + n * m + m ^ 2) (et1 : t1 = (-(2 * m + n)) / D)
    (et2 : t2 = (2 * n + m) / D) :
    n * t2 - m * t1 = 2 * Nn / D := by
  subst et2 et1 eNn
  ring

/-- The combination n·ang1 + m·ang2, with n = dd·nr and m = dd·mr, equals 2π·ell for every screw phase kap. -/
theorem phase_around_circumference (nr mr p1 dd kap ell p2 ang1 ang2 : ℝ) (hnr : 0 < nr) (hmr : 0 < mr) (hp1 : 0 < p1)
    (hdd : 0 < dd) (ep2 : p2 = (1 + mr * p1) / nr)
    (eang1 : ang1 = 2 * π * ell * p2 / dd - mr * kap)
    (eang2 : ang2 = (-2) * π * ell * p1 / dd + nr * kap) :
    dd * nr * ang1 + dd * mr * ang2 = 2 * π * ell := by
  subst eang2 eang1 ep2
  field_simp
  ring

/-- For ell = (n−m)/3 and kap = 2π(p1−p2)/3, the phase ang1 = 2π·ell·p2/dd − mr·kap equals 2π/3. -/
theorem first_phase_eq_two_pi_div_three (nr mr p1 dd p2 : ℝ) (hnr : 0 < nr) (hmr : 0 < mr) (hp1 : 0 < p1) (hdd : 0 < dd)
    (ep2 : p2 = (1 + mr * p1) / nr) :
    2 * π * (dd * (nr - mr) / 3) * ((1 + mr * p1) / nr) / dd - mr * (2 * π * (p1 - p2) / 3) = 2 * π / 3 := by
  subst ep2
  field_simp
  ring

/-- For ell = (n−m)/3 and kap = 2π(p1−p2)/3, the phase ang2 = −2π·ell·p1/dd + nr·kap equals −2π/3. -/
theorem second_phase_eq_neg_two_pi_div_three (nr mr p1 dd p2 : ℝ) (hnr : 0 < nr) (hmr : 0 < mr) (hp1 : 0 < p1) (hdd : 0 < dd)
    (ep2 : p2 = (1 + mr * p1) / nr) :
    (-2) * π * (dd * (nr - mr) / 3) * p1 / dd + nr * (2 * π * (p1 - p2) / 3) = (-2) * π / 3 := by
  subst ep2
  field_simp
  ring

end TranslationalCellAndScrewSymmetryPhases
